import Mathlib

/-!
# Magnetic-field directions insensitive to the noise of two gates in a quantum dot

A Kramers doublet in a quantum dot has a Larmor frequency proportional to √(bᵀGb), where b is the magnetic-field direction and G = gᵀg, with g the g-matrix. A direction is insensitive to a gate's voltage noise at first order when bᵀSb = 0, where S is the derivative of G with respect to that voltage.

For gate A, S_A has eigenvalues s1, s2 and −s3, with s1, s2, s3 positive, so its insensitive directions form a cone. b1, b2, b3 are the components of b along the corresponding eigenvectors.

The two-gate example takes S_A ∝ diag(1, 1, −2) and, for gate C, S_C ∝ diag(1, −2, 1). There e1, e2, e3 are the components of an unnormalised field direction along the same eigenvectors, and the real numbers p, q parametrise gate A's cone.
-/

open Real

namespace MagneticFieldDirectionsInsensitiveToThe

/-- With u1 = √s3·b3 + √s1·b1, u2 = √s2·b2 and u3 = √s3·b3 − √s1·b1, the quadratic form bᵀS_A b = s1·b1² + s2·b2² − s3·b3² equals u2² − u1·u3. -/
theorem sensitivity_form_in_normal_coordinates (b1 b2 b3 s1 s2 s3 : ℝ) (hs1 : 0 < s1) (hs2 : 0 < s2) (hs3 : 0 < s3) :
    (√s2 * b2) ^ 2 - (√s3 * b3 + √s1 * b1) * (√s3 * b3 - √s1 * b1) = s1 * b1 ^ 2 + s2 * b2 ^ 2 - s3 * b3 ^ 2 := by
  grind

/-- For all real p and q, the vector (e1, e2, e3) = ((p² − q²)/2, pq, (p² + q²)/(2√2)) satisfies e1² + e2² = 2·e3², the equation of the insensitive cone for S_A ∝ diag(1, 1, −2). -/
theorem parametrised_direction_lies_on_first_gate_cone (p q e1 e2 e3 : ℝ) (ee1 : e1 = (p ^ 2 - q ^ 2) / 2) (ee2 : e2 = p * q)
    (ee3 : e3 = (p ^ 2 + q ^ 2) / (2 * √2)) :
    e1 ^ 2 + e2 ^ 2 = 2 * e3 ^ 2 := by
  subst ee3 ee2 ee1
  field_simp
  rw [Real.sq_sqrt (by positivity)]
  ring

/-- For the vector (e1, e2, e3) = ((p² − q²)/2, pq, (p² + q²)/(2√2)) on gate A's cone, the quadratic form e1² − 2·e2² + e3² of gate C equals (3/8)(p⁴ − 6p²q² + q⁴). -/
theorem second_gate_form_on_first_gate_cone_is_quartic (p q e1 e2 e3 : ℝ) (ee1 : e1 = (p ^ 2 - q ^ 2) / 2) (ee2 : e2 = p * q)
    (ee3 : e3 = (p ^ 2 + q ^ 2) / (2 * √2)) :
    e1 ^ 2 - 2 * e2 ^ 2 + e3 ^ 2 = 3 * (p ^ 4 - 6 * p ^ 2 * q ^ 2 + q ^ 4) / 8 := by
  subst ee3 ee2 ee1
  field_simp
  rw [Real.sq_sqrt (by positivity)]
  ring

end MagneticFieldDirectionsInsensitiveToThe
